import Mathlib

/-!
# Electron density in a compensated semiconductor with two donor sites

A uniform semiconductor in thermal equilibrium has donors on two inequivalent sites, each binding at most one electron. Every acceptor carries one negative charge, and holes are neglected. x is the conduction electron density, A the acceptor density, D1 and D2 the donor densities on the two sites, and q1 and q2 the values of x at which half of the respective donors are ionized. F0 is the negative minus the positive charge density, in units of the elementary charge. P is the cubic polynomial in x whose zeros solve the neutrality condition cleared of denominators.

For a single donor, gg is the ratio of the number of neutral to ionized states, and b = exp(E/k_BT), with E the depth of its level below the conduction band edge E_c. M0 is the effective density of states of the band, and lam = exp((E_F − E_c)/k_BT), with Fermi level E_F. Boltzmann statistics gives x = M0·lam.
-/

open Real

namespace ElectronDensityInACompensatedSemiconductor

/-- One minus the mean electron number of a donor, lam · d ln(1 + gg·lam·b)/d lam at lam = x/M0, equals q/(x + q) with q = M0/(gg·b). This is the ionized fraction of the donor. -/
theorem ionized_donor_fraction_from_grand_partition_function (x b gg M0 : ℝ) (hx : 0 < x) (hb : 0 < b) (hgg : 0 < gg) (hM0 : 0 < M0) :
    1 - x / M0 * deriv (fun lam ↦ log (1 + gg * lam * b)) (x / M0) = M0 / (gg * b) / (x + M0 / (gg * b)) := by
  have hder : HasDerivAt (fun lam ↦ log (1 + gg * lam * b)) _ (x / M0) :=
    ((((hasDerivAt_id' _).const_mul gg).mul_const b).const_add 1).log (by positivity)
  rw [hder.deriv]
  field_simp
  ring

/-- The charge imbalance F0 multiplied by (x + q1)(x + q2) equals the polynomial P. -/
theorem charge_imbalance_mul_denominators_eq_cubic (x A D1 D2 q1 q2 F0 P : ℝ) (hx : 0 < x) (hA : 0 < A) (hD1 : 0 < D1) (hD2 : 0 < D2)
    (hq1 : 0 < q1) (hq2 : 0 < q2)
    (eF0 : F0 = x + A - D1 * q1 / (x + q1) - D2 * q2 / (x + q2))
    (eP : P = (x + A) * (x + q1) * (x + q2) - D1 * q1 * (x + q2) - D2 * q2 * (x + q1)) :
    F0 * (x + q1) * (x + q2) = P := by
  subst eP eF0
  field_simp

/-- The neutrality polynomial P is written out in powers of the electron density x. Its constant term is −(D1 + D2 − A)·q1·q2. -/
theorem neutrality_cubic_sorted_by_powers (x A D1 D2 q1 q2 P : ℝ) (hx : 0 < x) (hA : 0 < A) (hD1 : 0 < D1) (hD2 : 0 < D2)
    (hq1 : 0 < q1) (hq2 : 0 < q2)
    (eP : P = (x + A) * (x + q1) * (x + q2) - D1 * q1 * (x + q2) - D2 * q2 * (x + q1)) :
    P = x ^ 3 + (A + q1 + q2) * x ^ 2 + (q1 * q2 + A * (q1 + q2) - D1 * q1 - D2 * q2) * x - (D1 + D2 - A) * q1 * q2 := by
  subst eP
  ring

/-- The derivative of the charge imbalance with respect to the electron density x is 1 + D1·q1/(x + q1)² + D2·q2/(x + q2)². -/
theorem deriv_charge_imbalance (x A D1 D2 q1 q2 : ℝ) (hx : 0 < x) (hA : 0 < A) (hD1 : 0 < D1) (hD2 : 0 < D2)
    (hq1 : 0 < q1) (hq2 : 0 < q2) :
    deriv (fun x ↦ x + A - D1 * q1 / (x + q1) - D2 * q2 / (x + q2)) x = 1 + D1 * q1 / (x + q1) ^ 2 + D2 * q2 / (x + q2) ^ 2 := by
  have hder : HasDerivAt (fun x ↦ x + A - D1 * q1 / (x + q1) - D2 * q2 / (x + q2)) _ x :=
    (((hasDerivAt_id' _).add_const A).fun_sub ((hasDerivAt_const _ (D1 * q1)).fun_div ((hasDerivAt_id' _).add_const q1) (by positivity))).fun_sub ((hasDerivAt_const _ (D2 * q2)).fun_div ((hasDerivAt_id' _).add_const q2) (by positivity))
  rw [hder.deriv]
  ring

/-- If the acceptor density is D1 + D2 − x, so that the electron density equals the net donor density, the charge imbalance equals the total density of neutral donors, D1·x/(x + q1) + D2·x/(x + q2). -/
theorem charge_imbalance_at_net_donor_density (x D1 D2 q1 q2 : ℝ) (hx : 0 < x) (hD1 : 0 < D1) (hD2 : 0 < D2) (hq1 : 0 < q1)
    (hq2 : 0 < q2) :
    x + (D1 + D2 - x) - D1 * q1 / (x + q1) - D2 * q2 / (x + q2) = D1 * x / (x + q1) + D2 * x / (x + q2) := by
  field_simp
  ring

/-- At x = −q1 the neutrality polynomial takes the value D1·q1·(q1 − q2). -/
theorem neutrality_cubic_at_neg_q1 (A D1 D2 q1 q2 : ℝ) (hA : 0 < A) (hD1 : 0 < D1) (hD2 : 0 < D2) (hq1 : 0 < q1)
    (hq2 : 0 < q2) :
    ((-q1) + A) * ((-q1) + q1) * ((-q1) + q2) - D1 * q1 * ((-q1) + q2) - D2 * q2 * ((-q1) + q1) = D1 * q1 * (q1 - q2) := by
  ring

/-- At x = −q2 the neutrality polynomial takes the value −D2·q2·(q1 − q2). -/
theorem neutrality_cubic_at_neg_q2 (A D1 D2 q1 q2 : ℝ) (hA : 0 < A) (hD1 : 0 < D1) (hD2 : 0 < D2) (hq1 : 0 < q1)
    (hq2 : 0 < q2) :
    ((-q2) + A) * ((-q2) + q1) * ((-q2) + q2) - D1 * q1 * ((-q2) + q2) - D2 * q2 * ((-q2) + q1) = (-D2) * q2 * (q1 - q2) := by
  ring

end ElectronDensityInACompensatedSemiconductor
